import Mathlib

/-!
# Silicon retained in tungsten films grown from WF₆ and silane

WF₆ is reduced by a silane to a tungsten film, and some silicon stays in the film without hydrogen attached. All tungsten stays in the film, all fluorine leaves in fluorosilanes, and hydrogen leaves in fluorosilanes or as H₂. Amounts are counted per tungsten atom deposited, over a full steady-state cycle.

H is the number of hydrogen atoms per silicon atom in the silane, b the mean number of fluorine atoms per fluorosilane molecule (unreacted silane excluded), and q the atomic fraction of silicon among the tungsten and silicon atoms of the film. The H₂ released is 3(H − 4 + b)/b + Hq/(2(1 − q)).

For SiH₄ with SiHF₃ and SiF₄ as the only fluorosilanes, p is the mole fraction of SiF₄ in their mixture. The silane consumed is then 6/(3 + p) plus the silicon retained, and it reaches 2 when 2p/(3 + p) silicon atoms are retained.
-/

open Real

namespace SiliconRetainedInTungstenFilmsGrown

/-- At fixed b, the derivative of the H₂ released per tungsten atom with respect to the silicon fraction q of the film is H/2 at q = 0. -/
theorem deriv_hydrogen_release_at_zero_silicon_fraction (b H : ℝ) (hb : 0 < b) (hH : 0 < H) :
    deriv (fun q ↦ 3 * (H - 4 + b) / b + H * q / (2 * (1 - q))) 0 = H / 2 := by
  have hder : HasDerivAt (fun q ↦ 3 * (H - 4 + b) / b + H * q / (2 * (1 - q))) _ 0 :=
    (((hasDerivAt_id' _).const_mul H).fun_div (((hasDerivAt_id' _).const_sub 1).const_mul 2) (by positivity)).const_add (3 * (H - 4 + b) / b)
  rw [hder.deriv]
  ring

/-- When 2p/(3 + p) silicon atoms are retained per tungsten atom, the atomic fraction of silicon in the film is 2p/(3(1 + p)). -/
theorem silicon_fraction_at_two_silanes_per_tungsten (p : ℝ) (hp : 0 < p) :
    2 * p / (3 + p) / (1 + 2 * p / (3 + p)) = 2 * p / (3 * (1 + p)) := by
  field_simp
  ring

end SiliconRetainedInTungstenFilmsGrown
